import Mathlib

/-!
# Final depth of a laser-drilled conical via

A uniform vertical laser beam drills a sharp conical via with a circular mouth. Material is removed where the energy absorbed per unit wall area exceeds a fixed threshold. Only direct light counts, and the absorbed fraction does not depend on the angle of incidence. As the cone deepens at fixed mouth radius, its wall gets steeper and the light on it weaker, until ablation stops at the depth √(phi² − 1) times the mouth radius. This depth is taken as given here.

phi is the fluence of the beam divided by the threshold fluence at normal incidence. a is the mouth radius, which is also the radius of the beam. b is the beam radius at which a pulse of the same energy would have exactly the threshold fluence, so that phi = b²/a².
-/

open Real

namespace FinalDepthOfALaserDrilled

/-- For phi > 1 and a fixed mouth radius, the logarithmic derivative of the final depth with respect to the logarithm of the fluence ratio is phi²/(phi² − 1). -/
theorem relative_sensitivity_of_final_depth_to_fluence_ratio (phi : ℝ) (hphi : 0 < phi) (hne : √(phi ^ 2 - 1) ≠ 0) (hne1 : phi ^ 2 - 1 ≠ 0) :
    phi / √(phi ^ 2 - 1) * deriv (fun phi ↦ √(phi ^ 2 - 1)) phi = phi ^ 2 / (phi ^ 2 - 1) := by
  have hder : HasDerivAt (fun phi ↦ √(phi ^ 2 - 1)) _ phi :=
    (((hasDerivAt_id' _).fun_pow 2).sub_const 1).sqrt hne1
  rw [hder.deriv]
  grind

/-- With the fluence ratio b²/a², the expression for the square of the final depth becomes b⁴/a² − a². -/
theorem final_depth_sq_in_terms_of_mouth_and_threshold_radii (a b : ℝ) (ha : 0 < a) (hb : 0 < b) :
    a ^ 2 * ((b ^ 2 / a ^ 2) ^ 2 - 1) = b ^ 4 / a ^ 2 - a ^ 2 := by
  field_simp

end FinalDepthOfALaserDrilled
